import Mathlib

/-!
# Finkelstein–Hartle frequency operator: steps in the norm and tail estimates

A system is in a unit state ψ, a yes-or-no question is an orthogonal projector P, and x = ‖Pψ‖². The frequency operator F is the average of P over N copies. In the product state ψ^⊗N, the part with n answers "yes" has squared norm C(N,n) xⁿ(1 − x)^(N−n). For a real parameter λ, written lam, the expectation of exp(λN(F − x)) in this state is exp(N g(λ)), where g(λ) = ln(1 − x + x exp λ) − λx. The symbol y is the tolerance on the frequency: for λ > 0, the parts with n/N − x > y have total squared norm at most exp(N(λ²/8 − λy)). For comparison, Φ is a superposition of an all-"yes" state (frequency 1) and an all-"no" state (frequency 0) with squared amplitudes x and 1 − x.
-/

open Real

namespace FinkelsteinHartleFrequencyOperatorStepsIn

/-- For x > 0, the squared deviations of the frequencies 1 and 0 from x, weighted by x and 1 − x as in the state Φ, add up to x(1 − x). -/
theorem all_yes_all_no_squared_deviation (x : ℝ) (hx : 0 < x) :
    x * (1 - x) ^ 2 + (1 - x) * x ^ 2 = x * (1 - x) := by
  ring

/-- For x > 0 and 1 − x + x exp λ ≠ 0, the derivative of g with respect to λ is x exp λ / (1 − x + x exp λ) − x. -/
theorem deriv_log_generating_function (x lam : ℝ) (hx : 0 < x) (hne : 1 - x + x * exp lam ≠ 0) :
    deriv (fun lam ↦ log (1 - x + x * exp lam) - lam * x) lam = x * exp lam / (1 - x + x * exp lam) - x := by
  have hder : HasDerivAt (fun lam ↦ log (1 - x + x * exp lam) - lam * x) _ lam :=
    ((((hasDerivAt_id' _).exp.const_mul x).const_add (1 - x)).log hne).fun_sub ((hasDerivAt_id' _).mul_const x)
  rw [hder.deriv]
  ring

/-- For a tolerance y > 0, the exponent per copy in the tail bound, λ²/8 − λy, takes the value −2y² at λ = 4y. -/
theorem tail_exponent_at_four_times_tolerance (y : ℝ) (hy : 0 < y) :
    (4 * y) ^ 2 / 8 - 4 * y * y = (-2) * y ^ 2 := by
  ring

end FinkelsteinHartleFrequencyOperatorStepsIn
